import Mathlib

/-!
# Thermal stress and the temperature gradient that balances electromigration

A current and a temperature gradient drive atoms along x in a linearly elastic slab of cubic crystal, normal to x, that can neither widen nor bend. Diffusion has not yet redistributed atoms. The elastic constants C₁₁, C₁₂, C₄₄ are c11, c12, c44, and ks is the bulk modulus K. The stiffness L along x is c11 for [100] and ls for [111].

Assume that mean tensile stress σ changes an atom's chemical potential by −Ωσ, with Ω the atomic volume. Thermal stress then adds Qₛ = 3KαΩT(L − K)/L to the heat of transport Q*, where α is the linear expansion coefficient and T the absolute temperature. With r = Qₛ/Q*, the magnitude of the temperature gradient that balances the current changes from G₀, without stress, to G₁ = G₀/|1 + r|.
-/

open Real

namespace ThermalStressAndTheTemperatureGradient

/-- For positive C₁₁ and C₁₂, the stiffness C₁₁ along [100] minus the bulk modulus K = (C₁₁ + 2C₁₂)/3 equals 2(C₁₁ − C₁₂)/3. -/
theorem stiffness_100_minus_bulk_modulus (c11 c12 ks : ℝ) (hc11 : 0 < c11) (hc12 : 0 < c12) (eks : ks = (c11 + 2 * c12) / 3) :
    c11 - ks = 2 * (c11 - c12) / 3 := by
  subst eks
  ring

/-- For positive elastic constants, the stiffness L = (C₁₁ + 2C₁₂ + 4C₄₄)/3 along [111] exceeds the bulk modulus K = (C₁₁ + 2C₁₂)/3 by 4C₄₄/3. -/
theorem stiffness_111_minus_bulk_modulus (c11 c12 c44 ks ls : ℝ) (hc11 : 0 < c11) (hc12 : 0 < c12) (hc44 : 0 < c44)
    (eks : ks = (c11 + 2 * c12) / 3) (els : ls = (c11 + 2 * c12 + 4 * c44) / 3) :
    ls - ks = 4 * c44 / 3 := by
  subst els eks
  ring

/-- For r > 0, the ratio 1/(1 + r) of the balancing gradients with and without thermal stress equals 1 − r plus the remainder r²/(1 + r). -/
theorem balancing_gradient_ratio_eq_linear_part_plus_remainder (r : ℝ) (hr : 0 < r) :
    1 / (1 + r) = 1 - r + r ^ 2 / (1 + r) := by
  field_simp
  ring

end ThermalStressAndTheTemperatureGradient
